import Mathlib

/-!
# Silylene and germylene delivery from a thermal boundary layer

Silane or germane at uniform ideal-gas density decomposes with Arrhenius kinetics (molar activation energy Es, gas constant Rs) above a perfectly absorbing wafer at temperature Ts. At height z the temperature is Ts − gs·z. The intermediate, SiH₂ or GeH₂, diffuses steadily (coefficient Ds) and is lost in the gas (first-order rate coefficient ks). Its Arrhenius source Ps·exp(−uv), with exponent uv and volumetric production rate Ps at the wafer, is approximated by Ps·exp(−z/ds).

Both dx and ds denote the production length Rs·Ts²/(Es·gs); Lx and Ls the loss length √(Ds/ks); bx and bs the reduced activation energy Es/(Rs·Ts). yv stands for uv/bs. The flux delivered to the wafer is taken as Ps·dx·Lx/(dx + Lx), with Ps ∝ exp(−Es/(Rs·Ts))/Ts; Jx is this flux without its constant prefactor. The delivered fraction of the production is etx = Lx/(dx + Lx).
-/

open Real

namespace SilyleneAndGermyleneDeliveryFromA

/-- For the linear temperature profile, the logarithm of the Arrhenius factor, −Es/(Rs·(Ts − gs·z)), has derivative −1/dx with respect to the height z at the wafer. -/
theorem log_arrhenius_factor_slope_at_wafer (Es Rs Ts gs dx : ℝ) (hEs : 0 < Es) (hRs : 0 < Rs) (hTs : 0 < Ts) (hgs : 0 < gs)
    (hne : Rs * (Ts - gs * 0) ≠ 0) (edx : dx = Rs * Ts ^ 2 / (Es * gs)) :
    deriv (fun z ↦ (-Es) / (Rs * (Ts - gs * z))) 0 = (-1) / dx := by
  subst edx
  have hder : HasDerivAt (fun z ↦ (-Es) / (Rs * (Ts - gs * z))) _ 0 :=
    (hasDerivAt_const _ (-Es)).fun_div ((((hasDerivAt_id' _).const_mul gs).const_sub Ts).const_mul Rs) (by positivity)
  rw [hder.deriv]
  grind

/-- The exponent (Es/Rs)·(1/(Ts − gs·z) − 1/Ts) of the Arrhenius source equals s/(1 − s/bx), where s = z/dx is the reduced height. -/
theorem arrhenius_exponent_in_reduced_height (z Es Rs Ts gs bx dx : ℝ) (hz : 0 < z) (hEs : 0 < Es) (hRs : 0 < Rs) (hTs : 0 < Ts)
    (hgs : 0 < gs) (hne : Ts - gs * z ≠ 0) (hne1 : 1 - z / dx / bx ≠ 0)
    (ebx : bx = Es / (Rs * Ts)) (edx : dx = Rs * Ts ^ 2 / (Es * gs)) :
    Es / Rs * (1 / (Ts - gs * z) - 1 / Ts) = z / dx / (1 - z / dx / bx) := by
  subst edx ebx
  field_simp
  ring

/-- The temperature drop gs·dx across one production length equals the wafer temperature divided by the reduced activation energy. -/
theorem temperature_drop_across_production_length (Es Rs Ts gs bx dx : ℝ) (hEs : 0 < Es) (hRs : 0 < Rs) (hTs : 0 < Ts) (hgs : 0 < gs)
    (ebx : bx = Es / (Rs * Ts)) (edx : dx = Rs * Ts ^ 2 / (Es * gs)) :
    gs * dx = Ts / bx := by
  subst edx ebx
  field_simp

/-- For unequal loss and production lengths, the density profile (Ps/Ds)·ds²·Ls²/(Ls² − ds²)·(exp(−z/Ls) − exp(−z/ds)) of the intermediate is zero at the wafer, z = 0. -/
theorem density_profile_vanishes_at_wafer (ds Ls Ds Ps : ℝ) (hds : 0 < ds) (hLs : 0 < Ls) (hDs : 0 < Ds) (hPs : 0 < Ps)
    (hne : Ls ^ 2 - ds ^ 2 ≠ 0) :
    Ps / Ds * ds ^ 2 * Ls ^ 2 / (Ls ^ 2 - ds ^ 2) * (exp ((-0) / Ls) - exp ((-0) / ds)) = 0 := by
  ring

/-- At the reduced height s = uv/(1 + uv/bs), the exponent s/(1 − s/bs) of the Arrhenius source takes the value uv. -/
theorem reduced_height_inverts_arrhenius_exponent (bs uv : ℝ) (hbs : 0 < bs) (huv : 0 < uv) (hne : 1 - uv / (1 + uv / bs) / bs ≠ 0) :
    uv / (1 + uv / bs) / (1 - uv / (1 + uv / bs) / bs) = uv := by
  grind

/-- The derivative of the reduced height uv/(1 + uv/bs) with respect to the exponent uv is 1/(1 + uv/bs)². -/
theorem deriv_reduced_height_wrt_arrhenius_exponent (bs uv : ℝ) (hbs : 0 < bs) (huv : 0 < uv) :
    deriv (fun uv ↦ uv / (1 + uv / bs)) uv = 1 / (1 + uv / bs) ^ 2 := by
  have hder : HasDerivAt (fun uv ↦ uv / (1 + uv / bs)) _ uv :=
    (hasDerivAt_id' _).fun_div (((hasDerivAt_id' _).div_const bs).const_add 1) (by positivity)
  rw [hder.deriv]
  ring

/-- The product (1 − 2·yv)·(1 + yv)², which is the ratio of the linear approximation 1 − 2·yv to the Jacobian 1/(1 + yv)², equals 1 − 3·yv² − 2·yv³. -/
theorem linearized_jacobian_ratio_expansion (yv : ℝ) (hyv : 0 < yv) :
    (1 - 2 * yv) * (1 + yv) ^ 2 = 1 - 3 * yv ^ 2 - 2 * yv ^ 3 := by
  ring

/-- With the other parameters fixed, the logarithmic derivative ∂ln Jx/∂ln gs of the delivered flux with respect to the steepness of the temperature drop equals −etx, minus the delivered fraction. -/
theorem flux_sensitivity_to_temperature_gradient (Ds Es Rs Ts gs ks Lx dx Jx etx : ℝ) (hDs : 0 < Ds) (hEs : 0 < Es) (hRs : 0 < Rs)
    (hTs : 0 < Ts) (hgs : 0 < gs) (hks : 0 < ks) (eLx : Lx = √(Ds / ks))
    (edx : dx = Rs * Ts ^ 2 / (Es * gs))
    (eJx : Jx = exp ((-Es) / (Rs * Ts)) / Ts * dx * Lx / (dx + Lx))
    (eetx : etx = Lx / (dx + Lx)) :
    gs * deriv (fun gs ↦ exp ((-Es) / (Rs * Ts)) / Ts * (Rs * Ts ^ 2 / (Es * gs)) * √(Ds / ks) / (Rs * Ts ^ 2 / (Es * gs) + √(Ds / ks))) gs / Jx = -etx := by
  subst eetx eJx edx eLx
  have hder : HasDerivAt (fun gs ↦ exp ((-Es) / (Rs * Ts)) / Ts * (Rs * Ts ^ 2 / (Es * gs)) * √(Ds / ks) / (Rs * Ts ^ 2 / (Es * gs) + √(Ds / ks))) _ gs :=
    ((((hasDerivAt_const _ (Rs * Ts ^ 2)).fun_div ((hasDerivAt_id' _).const_mul Es) (by positivity)).const_mul (exp ((-Es) / (Rs * Ts)) / Ts)).mul_const (√(Ds / ks))).fun_div (((hasDerivAt_const _ (Rs * Ts ^ 2)).fun_div ((hasDerivAt_id' _).const_mul Es) (by positivity)).add_const (√(Ds / ks))) (by positivity)
  rw [hder.deriv]
  field_simp
  ring

/-- With Es, gs, Ds and ks fixed, the apparent activation energy Rs·Ts²·∂ln Jx/∂Ts of the delivered flux equals Es + (2·etx − 1)·Rs·Ts. -/
theorem apparent_activation_energy_of_flux (Ds Es Rs Ts gs ks Lx dx Jx etx : ℝ) (hDs : 0 < Ds) (hEs : 0 < Es) (hRs : 0 < Rs)
    (hTs : 0 < Ts) (hgs : 0 < gs) (hks : 0 < ks) (eLx : Lx = √(Ds / ks))
    (edx : dx = Rs * Ts ^ 2 / (Es * gs))
    (eJx : Jx = exp ((-Es) / (Rs * Ts)) / Ts * dx * Lx / (dx + Lx))
    (eetx : etx = Lx / (dx + Lx)) :
    Rs * Ts ^ 2 * deriv (fun Ts ↦ exp ((-Es) / (Rs * Ts)) / Ts * (Rs * Ts ^ 2 / (Es * gs)) * √(Ds / ks) / (Rs * Ts ^ 2 / (Es * gs) + √(Ds / ks))) Ts / Jx = Es + (2 * etx - 1) * Rs * Ts := by
  subst eetx eJx edx eLx
  have hder : HasDerivAt (fun Ts ↦ exp ((-Es) / (Rs * Ts)) / Ts * (Rs * Ts ^ 2 / (Es * gs)) * √(Ds / ks) / (Rs * Ts ^ 2 / (Es * gs) + √(Ds / ks))) _ Ts :=
    (((((hasDerivAt_const _ (-Es)).fun_div ((hasDerivAt_id' _).const_mul Rs) (by positivity)).exp.fun_div (hasDerivAt_id' _) (by positivity)).fun_mul ((((hasDerivAt_id' _).fun_pow 2).const_mul Rs).div_const (Es * gs))).mul_const (√(Ds / ks))).fun_div (((((hasDerivAt_id' _).fun_pow 2).const_mul Rs).div_const (Es * gs)).add_const (√(Ds / ks))) (by positivity)
  rw [hder.deriv]
  field_simp
  ring

end SilyleneAndGermyleneDeliveryFromA
